import Mathlib

/-!
# Spin-branch shift and pitch of the persistent spin helix

Electrons occupy one parabolic subband of a [001] zinc-blende CdTe quantum well, with spin-orbit term α(σx ky − σy kx) + β(σx kx − σy ky). The Rashba and Dresselhaus coefficients are equal: a = α = β > 0. Here ms is the effective mass, hb is ħ, and ku, kv are the wave-vector components along [110] and [1 −1 0]. The kinetic energy is Ekin = hb²(ku² + kv²)/(2 ms). Without scattering, the branch energies, taken as given, are E↑ = Ekin − 2 a ku and E↓ = Ekin + 2 a ku, where "up" means spin along [−1 1 0]. The symbol qq is an arbitrary wave-vector shift along [110]. Q0 = 4 ms a/hb² is the wave number of the persistent spin helix, which runs along [110] with pitch 2π/Q0.
-/

open Real

namespace SpinBranchShiftAndPitchOf

/-- The spin-up energy at (ku + qq, kv) minus the spin-down energy at (ku, kv) equals (2 ku + qq)(hb² qq/(2 ms) − 2a). -/
theorem shifted_spin_branch_energy_difference_factorizes (ku kv qq a ms hb Ekin : ℝ) (ha : 0 < a) (hms : 0 < ms) (hhb : 0 < hb)
    (eEkin : Ekin = hb ^ 2 * (ku ^ 2 + kv ^ 2) / (2 * ms)) :
    hb ^ 2 * ((ku + qq) ^ 2 + kv ^ 2) / (2 * ms) - 2 * a * (ku + qq) - (Ekin + 2 * a * ku) = (2 * ku + qq) * (hb ^ 2 * qq / (2 * ms) - 2 * a) := by
  subst eEkin
  ring

/-- For the wave number Q0 = 4 ms a/hb², the helix pitch 2π/Q0 equals π hb²/(2 ms a). -/
theorem helix_pitch_from_mass_and_spin_orbit_coefficient (a ms hb Q0 : ℝ) (ha : 0 < a) (hms : 0 < ms) (hhb : 0 < hb)
    (eQ0 : Q0 = 4 * ms * a / hb ^ 2) :
    2 * π / Q0 = π * hb ^ 2 / (2 * ms * a) := by
  subst eQ0
  field_simp
  ring

end SpinBranchShiftAndPitchOf
